import Mathlib

/-!
# Block sizes in the Fisher information bound for k-producible qubit states

A phase is imprinted on N qubits by a component of their collective spin. For a pure product of blocks with at most k qubits each, the quantum Fisher information is at most the sum of the squared block sizes. This sum is largest for s = floor(N/k) full blocks and a remainder of r = N − sk qubits, giving the bound sk² + r², which is compared with the simpler bound kN.

The theorems are two algebraic steps of this argument, stated for real numbers with pp and qq positive. In the first, pp and qq are the sizes of the blocks that gain and lose a qubit, respectively. In the second, pp is the maximum block size k, qq is the number s of full blocks, and x is the remainder r, so that N = qq·pp + x.
-/

open Real

namespace BlockSizesInTheFisherInformation

/-- Moving one qubit from a block of size qq to a block of size pp changes the sum of the squared block sizes by 2(pp − qq + 1). -/
theorem change_in_sum_of_squared_block_sizes_on_moving_one_qubit (pp qq : ℝ) (hpp : 0 < pp) (hqq : 0 < qq) :
    (pp + 1) ^ 2 + (qq - 1) ^ 2 - pp ^ 2 - qq ^ 2 = 2 * (pp - qq + 1) := by
  ring

/-- For N = qq·pp + x qubits, split into qq full blocks of size pp and a remainder x, the bound pp·N minus the sum of the squared block sizes, qq·pp² + x², equals x(pp − x). -/
theorem linear_bound_minus_block_bound_eq_remainder_term (x pp qq : ℝ) (hpp : 0 < pp) (hqq : 0 < qq) :
    pp * (qq * pp + x) - (qq * pp ^ 2 + x ^ 2) = x * (pp - x) := by
  ring

end BlockSizesInTheFisherInformation
